import Mathlib

/-!
# Small-Signal Loss and Conductance of a Schottky Junction

A Schottky diode at its bias point is modelled as a junction resistance rj in parallel with a junction capacitance, and this pair is in series with a resistance rs. The circuit is linear and driven sinusoidally at angular frequency w. The loss ratio is the average signal power entering the terminals divided by that dissipated in rj. It equals 1 + rs/rj + b²·rs·rj, where b is the junction susceptance, w times the junction capacitance. Where the capacitance varies with rj, cj is its value at rj = 1/(w·cj) and c1 is its derivative with respect to rj.

The current density of the junction follows the thermionic-emission law js·(exp(a·v) − 1), with saturation current density js, junction voltage v and a = q/(kT), where q is the elementary charge, k the Boltzmann constant and T the temperature. The barrier height does not depend on v.
-/

open Real

namespace SmallSignalLossAndConductanceOf

/-- At fixed susceptance and series resistance, the loss ratio is the sum of 1 + 2·b·rs, which does not depend on the junction resistance, and rs times the square of 1/√rj − b·√rj. -/
theorem loss_ratio_eq_constant_add_square (rj rs b : ℝ) (hrj : 0 < rj) (hrs : 0 < rs) (hb : 0 < b) :
    1 + rs / rj + b ^ 2 * rs * rj = 1 + 2 * b * rs + rs * (1 / √rj - b * √rj) ^ 2 := by
  field_simp
  rw [Real.sq_sqrt (by positivity)]
  ring

/-- If the junction capacitance rises linearly with the junction resistance, the derivative of the loss ratio with respect to the junction resistance is 2·w·rs·c1 at rj = 1/(w·cj). -/
theorem deriv_loss_ratio_of_linear_capacitance (rs w cj c1 : ℝ) (hrs : 0 < rs) (hw : 0 < w) (hcj : 0 < cj) (hc1 : 0 < c1) :
    deriv (fun rj ↦ 1 + rs / rj + (w * (cj + c1 * (rj - 1 / (w * cj)))) ^ 2 * rs * rj) (1 / (w * cj)) = 2 * w * rs * c1 := by
  have hder : HasDerivAt (fun rj ↦ 1 + rs / rj + (w * (cj + c1 * (rj - 1 / (w * cj)))) ^ 2 * rs * rj) _ (1 / (w * cj)) :=
    (((hasDerivAt_const _ rs).fun_div (hasDerivAt_id' _) (by positivity)).const_add 1).fun_add ((((((((hasDerivAt_id' _).sub_const (1 / (w * cj))).const_mul c1).const_add cj).const_mul w).fun_pow 2).mul_const rs).fun_mul (hasDerivAt_id' _))
  rw [hder.deriv]
  grind

/-- At a positive junction voltage, the derivative of the thermionic-emission current density with respect to voltage is a times the sum of the current density and the saturation current density. -/
theorem deriv_thermionic_current_density (js a v : ℝ) (hjs : 0 < js) (ha : 0 < a) (hv : 0 < v) :
    deriv (fun v ↦ js * (exp (a * v) - 1)) v = a * (js * (exp (a * v) - 1) + js) := by
  have hder : HasDerivAt (fun v ↦ js * (exp (a * v) - 1)) _ v :=
    (((hasDerivAt_id' _).const_mul a).exp.sub_const 1).const_mul js
  rw [hder.deriv]
  ring

end SmallSignalLossAndConductanceOf
